import Mathlib

/-!
# Fundamental and zero-point term of an anharmonic diatomic vibration

A diatomic molecule is taken to have the vibrational term values G(v) = w(v + ½) − b(v + ½)², where v = 0, 1, … is the vibrational quantum number. The term values are measured in wavenumbers above the potential minimum, and the expression has no constant term. The symbol w is the harmonic wavenumber, usually written ω. The symbol b is the anharmonicity constant, also a wavenumber; it enters with a minus sign, so the coefficient of (v + ½)² is −b. Both w and b are positive real numbers. The form of G(v) is a premise, and the theorems evaluate it for the two lowest levels, v = 0 and v = 1.
-/

open Real

namespace FundamentalAndZeroPointTermOf

/-- The fundamental wavenumber G(1) − G(0) equals w − 2b, the harmonic wavenumber minus twice the anharmonicity constant. -/
theorem fundamental_eq_harmonic_sub_twice_anharmonicity (w b : ℝ) (hw : 0 < w) (hb : 0 < b) :
    w * (1 + 1 / 2) - b * (1 + 1 / 2) ^ 2 - (w * (0 + 1 / 2) - b * (0 + 1 / 2) ^ 2) = w - 2 * b := by
  ring

/-- The zero-point term G(0) equals w/2 − b/4, half the harmonic wavenumber minus a quarter of the anharmonicity constant. -/
theorem zero_point_term_eq_half_harmonic_sub_quarter_anharmonicity (w b : ℝ) (hw : 0 < w) (hb : 0 < b) :
    w * (0 + 1 / 2) - b * (0 + 1 / 2) ^ 2 = w / 2 - b / 4 := by
  ring

end FundamentalAndZeroPointTermOf
